import Mathlib

/-!
# Oxygen vacancies in In–Zn–O: bond counting and slopes at the pure oxides

In an In–Zn–O film each oxygen site has 4 cation neighbours, each independently In with probability x, otherwise Zn. Vacancies are neutral, non-interacting, dilute and in equilibrium with oxygen gas. Emptying a site costs e_In/4 per In neighbour and e_Zn/4 per Zn neighbour; a = (e_Zn−e_In)/(4kT) > 0, with kT the thermal energy. At equal temperature and pressure, the model's vacancy fraction is (1+x(exp(a)−1))⁴ relative to pure Zn oxide and (1−w(1−exp(−a)))⁴ relative to pure In oxide, where w = 1−x is the Zn share of neighbours.

In the two bond-counting theorems, w instead denotes the In share of metal atoms. Assumed coordination numbers 6 (In) and 4 (Zn) give 6w+4(1−w) bonds per metal atom. Formal charges +3 (In), +2 (Zn) and −2 (O) give 1+w/2 oxygen sites per metal atom.
-/

open Real

namespace OxygenVacanciesInInZnO

/-- For an In share w > 0 of the metal atoms, the 6w + 4(1 − w) bonds per metal atom divided by the 1 + w/2 oxygen sites per metal atom give a mean of 4 bonds per oxygen site. -/
theorem mean_bonds_per_oxygen_site_eq_four (w : ℝ) (hw : 0 < w) :
    (6 * w + 4 * (1 - w)) / (1 + w / 2) = 4 := by
  field_simp
  ring

/-- For an In share w > 0 of the metal atoms, the share of metal–oxygen bonds that belong to In, 6w/(6w + 4(1 − w)), equals 3w/(2 + w). -/
theorem indium_bond_share_from_metal_share (w : ℝ) (hw : 0 < w) (hne : 6 * w + 4 * (1 - w) ≠ 0) :
    6 * w / (6 * w + 4 * (1 - w)) = 3 * w / (2 + w) := by
  field_simp
  ring

/-- The vacancy fraction relative to pure Zn oxide, (1 + x(exp(a) − 1))⁴, has derivative 4(exp(a) − 1) with respect to the In share x of neighbours at x = 0. -/
theorem relative_vacancy_slope_at_zinc_oxide (a : ℝ) (ha : 0 < a) :
    deriv (fun x ↦ (1 + x * (exp a - 1)) ^ 4) 0 = 4 * (exp a - 1) := by
  have hder : HasDerivAt (fun x ↦ (1 + x * (exp a - 1)) ^ 4) _ 0 :=
    (((hasDerivAt_id' _).mul_const (exp a - 1)).const_add 1).fun_pow 4
  rw [hder.deriv]
  ring

/-- The vacancy fraction relative to pure In oxide, (1 − w(1 − exp(−a)))⁴, has derivative −4(1 − exp(−a)) with respect to the Zn share w of neighbours at w = 0. -/
theorem relative_vacancy_slope_at_indium_oxide (a : ℝ) (ha : 0 < a) :
    deriv (fun w ↦ (1 - w * (1 - exp (-a))) ^ 4) 0 = (-4) * (1 - exp (-a)) := by
  have hder : HasDerivAt (fun w ↦ (1 - w * (1 - exp (-a))) ^ 4) _ 0 :=
    (((hasDerivAt_id' _).mul_const (1 - exp (-a))).const_sub 1).fun_pow 4
  rw [hder.deriv]
  ring

end OxygenVacanciesInInZnO
